import Mathlib

/-!
# Axilrod–Teller–Muto energy of three oscillator atoms when one excitation energy is scaled

Three non-overlapping atoms A, B, C, modelled as isotropic harmonic oscillators with static polarizabilities α_j and excitation energies ω_j, interact by dipole–dipole coupling. At fixed geometry their third-order (Axilrod–Teller–Muto) energy is proportional to the coefficient, taken here as given,

C₉ = (3/2) α_A α_B α_C ω_A ω_B ω_C (ω_A + ω_B + ω_C)/[(ω_A + ω_B)(ω_B + ω_C)(ω_C + ω_A)].

For identical atoms with polarizability α and excitation energy ω, C₉ = (9/16)α³ω. Starting there, ω_A is multiplied by the positive factor lam at fixed static polarizabilities. The excitation energies are then lam, 1, 1 in units of ω, and C₉ is written in units of α³ω. Flam is defined by hypothesis as (4/3)·lam·(lam + 2)/(lam + 1)². It stands for the factor by which C₉, and hence the three-body energy, is multiplied.
-/

open Real

namespace AxilrodTellerMutoEnergyOfThree

/-- For excitation energies lam, 1, 1 and equal static polarizabilities, the expression for C₉ divided by its identical-atom value 9/16 equals Flam = (4/3)·lam·(lam + 2)/(lam + 1)². -/
theorem c9_ratio_when_one_excitation_energy_is_scaled (lam Flam : ℝ) (hlam : 0 < lam) (eFlam : Flam = 4 / 3 * lam * (lam + 2) / (lam + 1) ^ 2) :
    3 / 2 * lam * 1 * 1 * (lam + 1 + 1) / ((lam + 1) * (1 + 1) * (1 + lam)) / (9 / 16) = Flam := by
  subst eFlam
  field_simp
  ring

/-- For positive lam, the factor Flam by which C₉ is multiplied can also be written as (4/3)·[1 − 1/(lam + 1)²]. -/
theorem c9_ratio_eq_four_thirds_times_one_minus_inverse_square (lam Flam : ℝ) (hlam : 0 < lam) (eFlam : Flam = 4 / 3 * lam * (lam + 2) / (lam + 1) ^ 2) :
    Flam = 4 / 3 * (1 - 1 / (lam + 1) ^ 2) := by
  subst eFlam
  field_simp
  ring

end AxilrodTellerMutoEnergyOfThree
